import Mathlib

/-!
# Mean free path of a hard-sphere atom in a Maxwellian gas: steps towards the collision rate

A metal atom of mass m and speed v crosses a uniform gas, without net flow, of molecules of mass M whose velocities are Maxwellian at temperature T. All particles are classical hard spheres, and molecular chaos is assumed. With v₀ = √(2k_BT/M), x = v/v₀ is the reduced speed of the atom and y = w/v₀ that of a molecule of speed w. The collision rate depends on their relative speed averaged over directions, v₀A, where A = ((x+y)³ − |x−y|³)/(6xy).

The mass ratio is q = m/M. Averaging the collision rate over the speeds of an atom thermalised at T involves the integrals Kⱼ = ∫₀^∞ xʲ exp(−qx²) erf(x) dx, with K₁ = 1/(2q√(1+q)) and K₃ = −dK₁/dq. These expressions for A, K₁ and K₃ are taken as given.
-/

open Real

namespace MeanFreePathOfAHard

/-- For positive reduced speeds x and y, ((x+y)³ − (x−y)³)/(6xy) equals x + y²/(3x). For y ≤ x, a molecule no faster than the atom, this is the direction-averaged reduced relative speed A. -/
theorem mean_relative_speed_slower_molecule_branch (x y : ℝ) (hx : 0 < x) (hy : 0 < y) :
    ((x + y) ^ 3 - (x - y) ^ 3) / (6 * x * y) = x + y ^ 2 / (3 * x) := by
  field_simp
  ring

/-- For positive reduced speeds x and y, the expression x + y²/(3x) (the branch of A for y ≤ x) minus the expression y + x²/(3y) (the branch for y ≥ x) equals (y−x)³/(3xy). -/
theorem difference_of_mean_relative_speed_branches (x y : ℝ) (hx : 0 < x) (hy : 0 < y) :
    x + y ^ 2 / (3 * x) - (y + x ^ 2 / (3 * y)) = (y - x) ^ 3 / (3 * x * y) := by
  field_simp
  ring

end MeanFreePathOfAHard
